import Mathlib

/-!
# Steady coverage and current slope in two-step cobalt dissolution

A cobalt film dissolves in acid in two irreversible one-electron steps. The first turns a free surface site into adsorbed CoOH, the second dissolves the CoOH and exposes a new site. The electrode potential v is measured from a reference potential and is taken as positive. The steps have the rate constants s1 = p1 exp(b1 v) and s2 = p2 exp(b2 v), where p1 and p2 are their values at v = 0 and b1 and b2 their exponential coefficients, all positive.

The fraction of sites covered by CoOH is th, and ths is its steady value. Currents are current densities divided by eN, with e the elementary charge and N the number of sites per area, so the current is s1 (1 − th) + s2 th. Its derivative with respect to th at fixed v is iths. As is iths times the derivative of the steady coverage with respect to v.
-/

open Real

namespace SteadyCoverageAndCurrentSlopeIn

/-- At the coverage ths = s1/(s1 + s2), adsorbed CoOH forms as fast as it dissolves. -/
theorem formation_balances_dissolution_at_steady_coverage (p1 p2 b1 b2 v s1 s2 ths : ℝ) (hp1 : 0 < p1) (hp2 : 0 < p2) (hb1 : 0 < b1) (hb2 : 0 < b2)
    (hv : 0 < v) (es1 : s1 = p1 * exp (b1 * v)) (es2 : s2 = p2 * exp (b2 * v))
    (eths : ths = s1 / (s1 + s2)) :
    s1 * (1 - ths) = s2 * ths := by
  subst eths es2 es1
  field_simp
  ring

/-- The part As of the steady current's slope in potential that comes from the change in coverage equals (s2 − s1)(b1 − b2) s1 s2/(s1 + s2)². -/
theorem coverage_part_of_steady_current_slope (p1 p2 b1 b2 v th iths As s1 s2 : ℝ) (hp1 : 0 < p1) (hp2 : 0 < p2) (hb1 : 0 < b1)
    (hb2 : 0 < b2) (hv : 0 < v) (hth : 0 < th)
    (eiths : iths = deriv (fun th ↦ p1 * exp (b1 * v) * (1 - th) + p2 * exp (b2 * v) * th) th)
    (eAs : As = iths * deriv (fun v ↦ p1 * exp (b1 * v) / (p1 * exp (b1 * v) + p2 * exp (b2 * v))) v)
    (es1 : s1 = p1 * exp (b1 * v)) (es2 : s2 = p2 * exp (b2 * v)) :
    As = (s2 - s1) * (b1 - b2) * s1 * s2 / (s1 + s2) ^ 2 := by
  subst es2 es1 eAs eiths
  have hder1 : HasDerivAt (fun th ↦ p1 * exp (b1 * v) * (1 - th) + p2 * exp (b2 * v) * th) _ th :=
    (((hasDerivAt_id' _).const_sub 1).const_mul (p1 * exp (b1 * v))).fun_add ((hasDerivAt_id' _).const_mul (p2 * exp (b2 * v)))
  have hder2 : HasDerivAt (fun v ↦ p1 * exp (b1 * v) / (p1 * exp (b1 * v) + p2 * exp (b2 * v))) _ v :=
    (((hasDerivAt_id' _).const_mul b1).exp.const_mul p1).fun_div ((((hasDerivAt_id' _).const_mul b1).exp.const_mul p1).fun_add (((hasDerivAt_id' _).const_mul b2).exp.const_mul p2)) (by positivity)
  rw [hder1.deriv, hder2.deriv]
  ring

/-- The derivative of the steady current, divided by eN, with respect to the potential is 2 s1 s2 (b1 s2 + b2 s1)/(s1 + s2)². -/
theorem deriv_steady_current_wrt_potential (p1 p2 b1 b2 v s1 s2 : ℝ) (hp1 : 0 < p1) (hp2 : 0 < p2) (hb1 : 0 < b1) (hb2 : 0 < b2)
    (hv : 0 < v) (es1 : s1 = p1 * exp (b1 * v)) (es2 : s2 = p2 * exp (b2 * v)) :
    deriv (fun v ↦ p1 * exp (b1 * v) * (1 - p1 * exp (b1 * v) / (p1 * exp (b1 * v) + p2 * exp (b2 * v))) + p2 * exp (b2 * v) * (p1 * exp (b1 * v) / (p1 * exp (b1 * v) + p2 * exp (b2 * v)))) v = 2 * s1 * s2 * (b1 * s2 + b2 * s1) / (s1 + s2) ^ 2 := by
  subst es2 es1
  have hder : HasDerivAt (fun v ↦ p1 * exp (b1 * v) * (1 - p1 * exp (b1 * v) / (p1 * exp (b1 * v) + p2 * exp (b2 * v))) + p2 * exp (b2 * v) * (p1 * exp (b1 * v) / (p1 * exp (b1 * v) + p2 * exp (b2 * v)))) _ v :=
    ((((hasDerivAt_id' _).const_mul b1).exp.const_mul p1).fun_mul (((((hasDerivAt_id' _).const_mul b1).exp.const_mul p1).fun_div ((((hasDerivAt_id' _).const_mul b1).exp.const_mul p1).fun_add (((hasDerivAt_id' _).const_mul b2).exp.const_mul p2)) (by positivity)).const_sub 1)).fun_add ((((hasDerivAt_id' _).const_mul b2).exp.const_mul p2).fun_mul ((((hasDerivAt_id' _).const_mul b1).exp.const_mul p1).fun_div ((((hasDerivAt_id' _).const_mul b1).exp.const_mul p1).fun_add (((hasDerivAt_id' _).const_mul b2).exp.const_mul p2)) (by positivity)))
  rw [hder.deriv]
  field_simp
  ring

end SteadyCoverageAndCurrentSlopeIn
